import Mathlib

/-!
# CN emission from exposed silicon nitride: density balance and mean count difference

Etching exposed silicon nitride releases CN, whose light is counted above a drifting background. The CN source per unit volume is g * f, where f is the exposed nitride area divided by the wafer area and g is the source for a fully open wafer. CN is lost with lifetime tau, and its density is zero at time t = 0.

A reference window without exposed nitride and an equally long test window with steady CN light are compared. For given drift, their counts are independent Poisson variables. The mean background count per window is m, and the CN light adds m * u to the test window. The relative background drifts are −q/2 in the reference and +q/2 in the test window, or the reverse, with equal probability. In the theorem on counts, t is the argument of the moment generating function.
-/

open Real

namespace CnEmissionFromExposedSiliconNitride

/-- The CN density g τ f (1 − exp(−t/τ)) satisfies the balance equation: its time derivative equals the source g f minus the density divided by the lifetime τ. -/
theorem cn_density_satisfies_balance (t f g tau : ℝ) (hf : 0 < f) (hg : 0 < g) (htau : 0 < tau) :
    deriv (fun t ↦ g * tau * f * (1 - exp ((-t) / tau))) t = g * f - g * tau * f * (1 - exp ((-t) / tau)) / tau := by
  have hder : HasDerivAt (fun t ↦ g * tau * f * (1 - exp ((-t) / tau))) _ t :=
    (((hasDerivAt_id' _).fun_neg.div_const tau).exp.const_sub 1).const_mul (g * tau * f)
  rw [hder.deriv]
  field_simp
  ring

/-- The mean of the test count minus the reference count, obtained as the first derivative of its moment generating function at zero, is m u. The drift size q does not appear in it. -/
theorem mean_count_difference_with_two_valued_drift (m u q : ℝ) (hm : 0 < m) (hu : 0 < u) (hq : 0 < q) :
    deriv (fun t ↦ (exp (m * (1 + u + q / 2) * (exp t - 1) + m * (1 - q / 2) * (exp (-t) - 1)) + exp (m * (1 + u - q / 2) * (exp t - 1) + m * (1 + q / 2) * (exp (-t) - 1))) / 2) 0 = m * u := by
  have hder : HasDerivAt (fun t ↦ (exp (m * (1 + u + q / 2) * (exp t - 1) + m * (1 - q / 2) * (exp (-t) - 1)) + exp (m * (1 + u - q / 2) * (exp t - 1) + m * (1 + q / 2) * (exp (-t) - 1))) / 2) _ 0 :=
    (((((hasDerivAt_id' _).exp.sub_const 1).const_mul (m * (1 + u + q / 2))).fun_add (((hasDerivAt_id' _).fun_neg.exp.sub_const 1).const_mul (m * (1 - q / 2)))).exp.fun_add ((((hasDerivAt_id' _).exp.sub_const 1).const_mul (m * (1 + u - q / 2))).fun_add (((hasDerivAt_id' _).fun_neg.exp.sub_const 1).const_mul (m * (1 + q / 2)))).exp).div_const 2
  rw [hder.deriv]
  simp
  ring

end CnEmissionFromExposedSiliconNitride
